import Mathlib

/-!
# Force relaxation in an adhesive joint between two elastic spheres

An adhesive under tension presses two equal elastic spheres together at fixed total misfit, without external load or inertia. The adhesive is a Maxwell element, a spring of stiffness ka in series with a dashpot, with relaxation time tu. For the force decay, the contact has the constant incremental stiffness kb, and k = ka/kb. The compressive contact force is f0 at time zero and ft at time t; fh is its Laplace transform at the transform variable pl > 0.

For the force at a given contact size, the spheres are isotropic, of the same material and in Hertz contact. Their radius is bs, and ac is the radius of the contact disc, small against bs. The effective modulus is es = E/(2(1 − ν²)), with Young's modulus E and Poisson ratio ν.
-/

open Real

namespace ForceRelaxationInAnAdhesiveJoint

/-- The force F(t) = f0·exp(−t/(tu·(1 + ka/kb))) satisfies the rate equation of the joint, (dF/dt)·(1/ka + 1/kb) + F/(ka·tu) = 0, at any time t > 0. -/
theorem exponential_force_satisfies_rate_equation (t ka kb tu f0 ft : ℝ) (ht : 0 < t) (hka : 0 < ka) (hkb : 0 < kb) (htu : 0 < tu)
    (hf0 : 0 < f0) (eft : ft = f0 * exp ((-t) / (tu * (1 + ka / kb)))) :
    deriv (fun t ↦ f0 * exp ((-t) / (tu * (1 + ka / kb)))) t * (1 / ka + 1 / kb) + ft / (ka * tu) = 0 := by
  subst eft
  have hder : HasDerivAt (fun t ↦ f0 * exp ((-t) / (tu * (1 + ka / kb)))) _ t :=
    ((hasDerivAt_id' _).fun_neg.div_const (tu * (1 + ka / kb))).exp.const_mul f0
  rw [hder.deriv]
  field_simp
  ring

/-- The expression fh = f0/(pl + 1/(tu·(1 + k))) satisfies the Laplace-transformed force equation fh·(pl + 1/tu) = f0 − k·(pl·fh − f0). -/
theorem force_transform_satisfies_transformed_equation (k tu f0 pl fh : ℝ) (hk : 0 < k) (htu : 0 < tu) (hf0 : 0 < f0) (hpl : 0 < pl)
    (efh : fh = f0 / (pl + 1 / (tu * (1 + k)))) :
    fh * (pl + 1 / tu) = f0 - k * (pl * fh - f0) := by
  subst efh
  field_simp
  ring

/-- With the peak pressure p₀ = 4·es·ac/(π·bs), the contact force 2π·ac²·p₀/3 equals 8·es·ac³/(3·bs). -/
theorem hertz_force_from_peak_pressure (es bs ac : ℝ) (hes : 0 < es) (hbs : 0 < bs) (hac : 0 < ac) :
    2 * π * ac ^ 2 * (4 * es * ac / (π * bs)) / 3 = 8 * es * ac ^ 3 / (3 * bs) := by
  field_simp
  ring

end ForceRelaxationInAnAdhesiveJoint
